import Mathlib

/-!
# Titration of a chain of acid groups with neighbour repulsion

Carboxyl groups form a row of sites, each ionised or protonated, in equilibrium with a solution of fixed pH and temperature T. Each pair of adjacent ionised sites costs a free energy E ≥ 0; other pairs do not interact. Kₐ is the acid constant of a group with protonated neighbours, and k is Boltzmann's constant.

Here z = Kₐ/[H⁺], u = exp(−E/kT) and q = ln(zu). In the long-chain limit the mean ionised fraction is 1/2 + (zu − 1)/(2√((1 − zu)² + 4z)), or equivalently 1/2 + sinh(q/2)/(2√(sinh²(q/2) + 1/u)).

The larger and smaller eigenvalues of the transfer matrix are lam and lamb. The partition sum of an open chain of N sites is wa·lam^(N−1) + wb·lamb^(N−1), with the fully protonated state given weight 1.
-/

open Real

namespace TitrationOfAChainOfAcid

/-- At z = 1/u, the formula for the long chain gives an ionised fraction of one half. -/
theorem long_chain_half_ionised_at_z_eq_inv_u (u : ℝ) (hu : 0 < u) (hne : 2 * √((1 - 1 / u * u) ^ 2 + 4 * (1 / u)) ≠ 0) :
    1 / 2 + (1 / u * u - 1) / (2 * √((1 - 1 / u * u) ^ 2 + 4 * (1 / u))) = 1 / 2 := by
  field_simp
  ring

/-- The derivative of the long chain's ionised fraction with respect to q, at fixed u, is cosh(q/2)/(4u(sinh²(q/2) + 1/u)^(3/2)). -/
theorem long_chain_titration_slope (u q : ℝ) (hu : 0 < u) (hne : 2 * √((sinh (q / 2)) ^ 2 + 1 / u) ≠ 0)
    (hne1 : 4 * u * (√((sinh (q / 2)) ^ 2 + 1 / u)) ^ 3 ≠ 0) :
    deriv (fun q ↦ 1 / 2 + sinh (q / 2) / (2 * √((sinh (q / 2)) ^ 2 + 1 / u))) q = cosh (q / 2) / (4 * u * (√((sinh (q / 2)) ^ 2 + 1 / u)) ^ 3) := by
  have hder : HasDerivAt (fun q ↦ 1 / 2 + sinh (q / 2) / (2 * √((sinh (q / 2)) ^ 2 + 1 / u))) _ q :=
    (((hasDerivAt_id' _).div_const 2).sinh.fun_div ((((((hasDerivAt_id' _).div_const 2).sinh.fun_pow 2).add_const (1 / u)).sqrt (by positivity)).const_mul 2) hne).const_add (1 / 2)
  rw [hder.deriv]
  grind

/-- At u = 0, where adjacent sites cannot both be ionised, the long chain's ionised fraction is (1 − 1/√(1 + 4z))/2. -/
theorem ionised_fraction_at_u_zero (z : ℝ) (hz : 0 < z) (hne : 2 * √((1 - z * 0) ^ 2 + 4 * z) ≠ 0) :
    1 / 2 + (z * 0 - 1) / (2 * √((1 - z * 0) ^ 2 + 4 * z)) = (1 - 1 / √(1 + 4 * z)) / 2 := by
  ring

/-- The derivative of the long chain's ionised fraction with respect to u, at fixed z and taken at u = 0, is 2z²/(1 + 4z)^(3/2). -/
theorem ionised_fraction_deriv_u_at_zero (z : ℝ) (hz : 0 < z) (hne : 2 * √((1 - z * 0) ^ 2 + 4 * z) ≠ 0) :
    deriv (fun u ↦ 1 / 2 + (z * u - 1) / (2 * √((1 - z * u) ^ 2 + 4 * z))) 0 = 2 * z ^ 2 / (√(1 + 4 * z)) ^ 3 := by
  have hder : HasDerivAt (fun u ↦ 1 / 2 + (z * u - 1) / (2 * √((1 - z * u) ^ 2 + 4 * z))) _ 0 :=
    ((((hasDerivAt_id' _).const_mul z).sub_const 1).fun_div (((((((hasDerivAt_id' _).const_mul z).const_sub 1).fun_pow 2).add_const (4 * z)).sqrt (by positivity)).const_mul 2) (by positivity)).const_add (1 / 2)
  rw [hder.deriv]
  field_simp
  rw [Real.sq_sqrt (by positivity)]
  ring

/-- The coefficients wa and wb add up to 1 + z, the partition sum of a single site. -/
theorem partition_sum_one_site (z u lam lamb wa wb : ℝ) (hz : 0 < z) (hu : 0 < u) (hne : lam - lamb ≠ 0)
    (elam : lam = (1 + z * u) / 2 + √((1 - z * u) ^ 2 + 4 * z) / 2)
    (elamb : lamb = (1 + z * u) / 2 - √((1 - z * u) ^ 2 + 4 * z) / 2)
    (ewa : wa = (1 + 2 * z + u * z ^ 2 - lamb * (1 + z)) / (lam - lamb))
    (ewb : wb = (lam * (1 + z) - 1 - 2 * z - u * z ^ 2) / (lam - lamb)) :
    wa + wb = 1 + z := by
  subst ewb ewa elamb elam
  grind

/-- For two sites, the eigenvalue expression equals the partition sum 1 + 2z + uz². -/
theorem partition_sum_two_sites (z u lam lamb wa wb : ℝ) (hz : 0 < z) (hu : 0 < u) (hne : lam - lamb ≠ 0)
    (elam : lam = (1 + z * u) / 2 + √((1 - z * u) ^ 2 + 4 * z) / 2)
    (elamb : lamb = (1 + z * u) / 2 - √((1 - z * u) ^ 2 + 4 * z) / 2)
    (ewa : wa = (1 + 2 * z + u * z ^ 2 - lamb * (1 + z)) / (lam - lamb))
    (ewb : wb = (lam * (1 + z) - 1 - 2 * z - u * z ^ 2) / (lam - lamb)) :
    wa * lam + wb * lamb = 1 + 2 * z + u * z ^ 2 := by
  subst ewb ewa elamb elam
  grind

/-- For an open chain of three sites, the eigenvalue expression equals the partition sum 1 + 3z + (1 + 2u)z² + u²z³. -/
theorem partition_sum_three_sites (z u lam lamb wa wb : ℝ) (hz : 0 < z) (hu : 0 < u) (hne : lam - lamb ≠ 0)
    (elam : lam = (1 + z * u) / 2 + √((1 - z * u) ^ 2 + 4 * z) / 2)
    (elamb : lamb = (1 + z * u) / 2 - √((1 - z * u) ^ 2 + 4 * z) / 2)
    (ewa : wa = (1 + 2 * z + u * z ^ 2 - lamb * (1 + z)) / (lam - lamb))
    (ewb : wb = (lam * (1 + z) - 1 - 2 * z - u * z ^ 2) / (lam - lamb)) :
    wa * lam ^ 2 + wb * lamb ^ 2 = 1 + 3 * z + (1 + 2 * u) * z ^ 2 + u ^ 2 * z ^ 3 := by
  subst ewb ewa elamb elam
  grind

end TitrationOfAChainOfAcid
